import Mathlib

/-!
# Crossing of the covalent and ionic curves in a harpoon reaction

An atom M that meets an atom X can hand over an electron and form the ion pair M⁺ + X⁻. Two diabatic states describe this transfer. The covalent state M + X has a constant energy, taken as zero. The ionic state has the energy of two point charges, D(r) = de − kap/r. Here r is the distance between the nuclei, de = ΔE > 0 is the ionisation energy of M minus the electron affinity of X, and kap = q²/(4πε₀) > 0, with q the elementary charge and ε₀ the vacuum permittivity. The theorems concern the ionic curve at the crossing radius R_c, which appears in them as kap/de.
-/

open Real

namespace CrossingOfTheCovalentAndIonic

/-- At the distance R_c = kap/de, the magnitude kap/R_c of the Coulomb energy equals de. The ionic energy there is thus zero, the same as the covalent energy. -/
theorem coulomb_term_equals_energy_gap_at_crossing_radius (de kap : ℝ) (hde : 0 < de) (hkap : 0 < kap) :
    kap / (kap / de) = de := by
  field_simp

/-- The derivative of the ionic energy de − kap/r with respect to the distance r, taken at R_c = kap/de, equals de/R_c. -/
theorem ionic_curve_slope_at_crossing_radius (de kap : ℝ) (hde : 0 < de) (hkap : 0 < kap) :
    deriv (fun r ↦ de - kap / r) (kap / de) = de / (kap / de) := by
  have hder : HasDerivAt (fun r ↦ de - kap / r) _ (kap / de) :=
    ((hasDerivAt_const _ kap).fun_div (hasDerivAt_id' _) (by positivity)).const_sub de
  rw [hder.deriv]
  field_simp
  ring

end CrossingOfTheCovalentAndIonic
